import Mathlib

/-!
# Thermal mismatch pressure on a via in an elastic substrate

An infinitely long via of radius a fills a round hole in an infinite substrate and is perfectly bonded to it. Both solids are isotropic and linearly elastic, with small strains. After a uniform temperature change, the total axial strain everywhere equals the free thermal strain of the substrate.

The distance from the axis is r. Young's moduli are yf (fill) and ym (substrate), Poisson ratios vf and vm, and shear moduli gf and gm. The mismatch strain ep is the free thermal strain of the fill minus that of the substrate, taken as positive. The interface pressure, positive in compression, is pp in its form with Young's moduli and pq in its form with gm and ss. The in-plane bulk modulus of the fill at fixed axial strain is kf, and ss = gm/kf is the stiffness ratio.
-/

open Real

namespace ThermalMismatchPressureOnAVia

/-- With the radial stress in the substrate equal to −a²/r² in units of the interface pressure, the derivative of r times this stress with respect to r is a²/r². In radial equilibrium this derivative is the hoop stress in the same units. -/
theorem hoop_stress_from_radial_equilibrium (r a : ℝ) (hr : 0 < r) (ha : 0 < a) :
    deriv (fun r ↦ r * ((-a ^ 2) / r ^ 2)) r = a ^ 2 / r ^ 2 := by
  have hder : HasDerivAt (fun r ↦ r * ((-a ^ 2) / r ^ 2)) _ r :=
    (hasDerivAt_id' _).fun_mul ((hasDerivAt_const _ (-a ^ 2)).fun_div ((hasDerivAt_id' _).fun_pow 2) (by positivity))
  rw [hder.deriv]
  field_simp
  ring

/-- The interface pressure written with the Young's moduli and Poisson ratios of both solids equals 2(1 + vf)·gm·ep/(1 + ss). -/
theorem pressure_eq_stiffness_ratio_form (yf ym ep vf vm pp gm gf kf ss pq : ℝ) (hyf : 0 < yf) (hym : 0 < ym) (hep : 0 < ep)
    (hvf : 0 < vf) (hvm : 0 < vm) (hne : (1 + vf) * (1 - 2 * vf) / yf + (1 + vm) / ym ≠ 0)
    (hne1 : 1 - 2 * vf ≠ 0) (hne2 : kf ≠ 0) (hne3 : 1 + ss ≠ 0)
    (epp : pp = (1 + vf) * ep / ((1 + vf) * (1 - 2 * vf) / yf + (1 + vm) / ym))
    (egm : gm = ym / (2 * (1 + vm))) (egf : gf = yf / (2 * (1 + vf)))
    (ekf : kf = gf / (1 - 2 * vf)) (ess : ss = gm / kf)
    (epq : pq = 2 * (1 + vf) * gm * ep / (1 + ss)) :
    pp = pq := by
  subst epq ess ekf egf egm epp
  field_simp
  ring

/-- If the substrate has the same Young's modulus yf and Poisson ratio vf as the fill, the pressure formula gives yf·ep/(2(1 − vf)). -/
theorem pressure_for_identical_elastic_constants (yf ep vf : ℝ) (hyf : 0 < yf) (hep : 0 < ep) (hvf : 0 < vf)
    (hne : (1 + vf) * (1 - 2 * vf) / yf + (1 + vf) / yf ≠ 0) (hne1 : 2 * (1 - vf) ≠ 0) :
    (1 + vf) * ep / ((1 + vf) * (1 - 2 * vf) / yf + (1 + vf) / yf) = yf * ep / (2 * (1 - vf)) := by
  grind

/-- For a fill with Poisson ratio 1/2, the pressure formula gives three times the substrate's shear modulus times the mismatch strain. -/
theorem pressure_for_incompressible_fill (yf ym ep vm gm : ℝ) (hyf : 0 < yf) (hym : 0 < ym) (hep : 0 < ep) (hvm : 0 < vm)
    (hne : (1 + (1 / 2 - 0)) * (1 - 2 * (1 / 2 - 0)) / yf + (1 + vm) / ym ≠ 0)
    (egm : gm = ym / (2 * (1 + vm))) :
    (1 + (1 / 2 - 0)) * ep / ((1 + (1 / 2 - 0)) * (1 - 2 * (1 / 2 - 0)) / yf + (1 + vm) / ym) = 3 * gm * ep := by
  subst egm
  field_simp
  ring

/-- The interface pressure equals the von Mises stress in the fill, yf·ep/(1 + ss), times the ratio gm/gf of the shear moduli of substrate and fill. -/
theorem pressure_eq_von_mises_stress_mul_shear_ratio (yf ym ep vf vm gf gm pp kf ss : ℝ) (hyf : 0 < yf) (hym : 0 < ym) (hep : 0 < ep)
    (hvf : 0 < vf) (hvm : 0 < vm) (hne : (1 + vf) * (1 - 2 * vf) / yf + (1 + vm) / ym ≠ 0)
    (hne1 : 1 - 2 * vf ≠ 0) (hne2 : kf ≠ 0) (hne3 : 1 + ss ≠ 0)
    (egf : gf = yf / (2 * (1 + vf))) (egm : gm = ym / (2 * (1 + vm)))
    (epp : pp = (1 + vf) * ep / ((1 + vf) * (1 - 2 * vf) / yf + (1 + vm) / ym))
    (ekf : kf = gf / (1 - 2 * vf)) (ess : ss = gm / kf) :
    pp = yf * ep / (1 + ss) * gm / gf := by
  subst ess ekf epp egm egf
  field_simp
  ring

end ThermalMismatchPressureOnAVia
